import Mathlib

/-!
# Adiabatic length-extensional mode of a thin thermoelastic bar

A thin uniform bar of length ell and density rr vibrates along its axis, with stress-free ends and stress-free, insulated sides. The fields are small and the motion is taken as adiabatic. x is the axial position, t the time, and Es and Et the adiabatic and isothermal Young's moduli. The third mode has wavenumber k = 3π/ell, angular frequency ω = k√(Es/rr), axial stress σ = s0·sin(kx)·cos(ωt) with amplitude s0, and axial velocity v = s0·k/(rr·ω)·cos(kx)·sin(ωt).

Tb is the bath temperature, al the linear expansion coefficient, and Cv the heat capacity per volume at constant stress. ss is a local axial stress (tension positive) and tad the accompanying adiabatic temperature deviation from Tb. The non-kinetic energy density is ss²/(2·Et) + al·ss·tad + Cv·tad²/(2·Tb). All variables except tad are assumed positive.
-/

open Real

namespace AdiabaticLengthExtensionalModeOfA

/-- The velocity and stress of the third mode satisfy Newton's law, rr·∂v/∂t = ∂σ/∂x. -/
theorem third_mode_satisfies_newtons_law (x t ell s0 rr Es : ℝ) (hx : 0 < x) (ht : 0 < t) (hell : 0 < ell) (hs0 : 0 < s0)
    (hrr : 0 < rr) (hEs : 0 < Es) :
    rr * deriv (fun t ↦ s0 * (3 * π / ell) / (rr * (3 * π / ell * √(Es / rr))) * cos (3 * π / ell * x) * sin (3 * π / ell * √(Es / rr) * t)) t = deriv (fun x ↦ s0 * sin (3 * π / ell * x) * cos (3 * π / ell * √(Es / rr) * t)) x := by
  have hder1 : HasDerivAt (fun t ↦ s0 * (3 * π / ell) / (rr * (3 * π / ell * √(Es / rr))) * cos (3 * π / ell * x) * sin (3 * π / ell * √(Es / rr) * t)) _ t :=
    ((hasDerivAt_id' _).const_mul (3 * π / ell * √(Es / rr))).sin.const_mul (s0 * (3 * π / ell) / (rr * (3 * π / ell * √(Es / rr))) * cos (3 * π / ell * x))
  have hder2 : HasDerivAt (fun x ↦ s0 * sin (3 * π / ell * x) * cos (3 * π / ell * √(Es / rr) * t)) _ x :=
    (((hasDerivAt_id' _).const_mul (3 * π / ell)).sin.const_mul s0).mul_const (cos (3 * π / ell * √(Es / rr) * t))
  rw [hder1.deriv, hder2.deriv]
  field_simp

/-- In the third mode the velocity gradient equals the stress rate divided by the adiabatic modulus, ∂v/∂x = (∂σ/∂t)/Es. -/
theorem third_mode_satisfies_adiabatic_strain_rate_relation (x t ell s0 rr Es : ℝ) (hx : 0 < x) (ht : 0 < t) (hell : 0 < ell) (hs0 : 0 < s0)
    (hrr : 0 < rr) (hEs : 0 < Es) :
    deriv (fun x ↦ s0 * (3 * π / ell) / (rr * (3 * π / ell * √(Es / rr))) * cos (3 * π / ell * x) * sin (3 * π / ell * √(Es / rr) * t)) x = deriv (fun t ↦ s0 * sin (3 * π / ell * x) * cos (3 * π / ell * √(Es / rr) * t)) t / Es := by
  have hder1 : HasDerivAt (fun x ↦ s0 * (3 * π / ell) / (rr * (3 * π / ell * √(Es / rr))) * cos (3 * π / ell * x) * sin (3 * π / ell * √(Es / rr) * t)) _ x :=
    (((hasDerivAt_id' _).const_mul (3 * π / ell)).cos.const_mul (s0 * (3 * π / ell) / (rr * (3 * π / ell * √(Es / rr))))).mul_const (sin (3 * π / ell * √(Es / rr) * t))
  have hder2 : HasDerivAt (fun t ↦ s0 * sin (3 * π / ell * x) * cos (3 * π / ell * √(Es / rr) * t)) _ t :=
    ((hasDerivAt_id' _).const_mul (3 * π / ell * √(Es / rr))).cos.const_mul (s0 * sin (3 * π / ell * x))
  rw [hder1.deriv, hder2.deriv]
  grind

/-- With the adiabatic temperature deviation tad = −al·Tb·ss/Cv, the non-kinetic energy density equals (ss²/2)·(1/Et − al²·Tb/Cv). -/
theorem nonkinetic_energy_density_at_adiabatic_temperature (Cv al Tb Et ss tad : ℝ) (hCv : 0 < Cv) (hal : 0 < al) (hTb : 0 < Tb) (hEt : 0 < Et)
    (hss : 0 < ss) (etad : tad = (-al) * Tb * ss / Cv) :
    ss ^ 2 / (2 * Et) + al * ss * tad + Cv * tad ^ 2 / (2 * Tb) = ss ^ 2 / 2 * (1 / Et - al ^ 2 * Tb / Cv) := by
  subst etad
  field_simp
  ring

end AdiabaticLengthExtensionalModeOfA
